import Mathlib

/-!
# Algebraic steps reducing the Poisson–Boltzmann equation between like-charged plates to elliptic form

Two parallel plates with equal negative surface charge enclose a solution of monovalent point ions, in equilibrium with a reservoir at zero potential. The reduced potential ψ = eφ/(k_B T), with φ the electric potential, obeys ψ″ = κ² sinh ψ. Here 1/κ is the screening length, and primes denote derivatives with respect to the distance x from the midplane. At the midplane ψ = ψ₀ and ψ′ = 0, so ψ′² = 2κ²(cosh ψ − cosh ψ₀).

In the theorems, u = exp ψ, k = exp ψ₀ is the elliptic modulus, and w > 0 is defined by u = kw². The first integral then reads u′²/κ² = u²(u + 1/u − k − 1/k). The theorems rewrite its right side. The derivative in the second theorem is du/dw, taken with respect to w at fixed k.
-/

open Real

namespace AlgebraicStepsReducingThePoissonBoltzmann

/-- For positive u and k, the right side of the first integral, u²(u + 1/u − k − 1/k), equals the cubic u(u − k)(u − 1/k). -/
theorem first_integral_factors_into_cubic (u k : ℝ) (hu : 0 < u) (hk : 0 < k) :
    u ^ 2 * (u + 1 / u - k - 1 / k) = u * (u - k) * (u - 1 / k) := by
  field_simp
  ring

/-- For positive k and w, with u = kw², the cubic u(u − k)(u − 1/k) equals (du/dw)² (1 − w²)(1 − k²w²)/(4k). -/
theorem cubic_in_legendre_form_after_substitution (k w : ℝ) (hk : 0 < k) (hw : 0 < w) :
    (deriv (fun w ↦ k * w ^ 2) w) ^ 2 * (1 - w ^ 2) * (1 - k ^ 2 * w ^ 2) / (4 * k) = k * w ^ 2 * (k * w ^ 2 - k) * (k * w ^ 2 - 1 / k) := by
  have hder : HasDerivAt (fun w ↦ k * w ^ 2) _ w :=
    ((hasDerivAt_id' _).fun_pow 2).const_mul k
  rw [hder.deriv]
  field_simp
  ring

end AlgebraicStepsReducingThePoissonBoltzmann
